import Mathlib

/-!
# Oxygen uptake on silicon: sticking probability, coverage and longest pause

During a growth pause, ideal O₂ gas with pressure P, molecular mass M and thermal energy b = kT strikes silicon with flux P/√(2πMb). Each molecule sticks with constant probability s and leaves two atoms, which stay. The areal oxygen density thus grows from its initial value a at the rate G = 2sP/√(2πMb), so s = G√(2πMb)/(2P). It reaches a limiting areal density L (allowed filled fraction times site density) after the time τ_L = (L − a)/G.

In a second model, both atoms need an empty site and filled sites are randomly distributed. The filled fraction θ then obeys dθ/dx = (1 − θ)², where x is time divided by the monolayer time (site density over the clean-surface uptake rate).

All variables in the theorems are positive reals, and log is the natural logarithm.
-/

open Real

namespace OxygenUptakeOnSiliconStickingProbability

/-- At fixed pressure, molecular mass and temperature, the derivative of log s with respect to the uptake rate G is 1/G, where s = G√(2πMb)/(2P) is the inferred sticking probability. -/
theorem deriv_log_sticking_probability_wrt_uptake_rate (M b P G : ℝ) (hM : 0 < M) (hb : 0 < b) (hP : 0 < P) (hG : 0 < G) :
    deriv (fun G ↦ log (G * √(2 * π * M * b) / (2 * P))) G = 1 / G := by
  have hder : HasDerivAt (fun G ↦ log (G * √(2 * π * M * b) / (2 * P))) _ G :=
    (((hasDerivAt_id' _).mul_const (√(2 * π * M * b))).div_const (2 * P)).log (by positivity)
  rw [hder.deriv]
  field_simp

/-- At fixed uptake rate, molecular mass and temperature, the derivative of the logarithm of the inferred sticking probability with respect to the pressure P is −1/P. -/
theorem deriv_log_sticking_probability_wrt_pressure (M b P G : ℝ) (hM : 0 < M) (hb : 0 < b) (hP : 0 < P) (hG : 0 < G) :
    deriv (fun P ↦ log (G * √(2 * π * M * b) / (2 * P))) P = (-1) / P := by
  have hder : HasDerivAt (fun P ↦ log (G * √(2 * π * M * b) / (2 * P))) _ P :=
    ((hasDerivAt_const _ (G * √(2 * π * M * b))).fun_div ((hasDerivAt_id' _).const_mul 2) (by positivity)).log (by positivity)
  rw [hder.deriv]
  field_simp
  ring

/-- The filled fraction θ = x/(1 + x) satisfies dθ/dx = (1 − θ)² at every positive reduced time x. -/
theorem coverage_satisfies_two_site_rate_equation (x : ℝ) (hx : 0 < x) :
    deriv (fun x ↦ x / (1 + x)) x = (1 - x / (1 + x)) ^ 2 := by
  have hder : HasDerivAt (fun x ↦ x / (1 + x)) _ x :=
    (hasDerivAt_id' _).fun_div ((hasDerivAt_id' _).const_add 1) (by positivity)
  rw [hder.deriv]
  field_simp
  ring

/-- At fixed initial density a and limiting density L, the derivative of the longest pause τ_L = (L − a)/G with respect to the uptake rate G is −τ_L/G. -/
theorem deriv_longest_pause_wrt_uptake_rate (G L a : ℝ) (hG : 0 < G) (hL : 0 < L) (ha : 0 < a) :
    deriv (fun G ↦ (L - a) / G) G = (-((L - a) / G)) / G := by
  have hder : HasDerivAt (fun G ↦ (L - a) / G) _ G :=
    (hasDerivAt_const _ (L - a)).fun_div (hasDerivAt_id' _) (by positivity)
  rw [hder.deriv]
  ring

end OxygenUptakeOnSiliconStickingProbability
